import Mathlib

/-!
# Quadratic Stark shift of a hydrogen-like atom in parabolic coordinates

A spinless nonrelativistic electron bound to a fixed nucleus of charge Zs has energy En, a formal perturbation series in a uniform field Fs along z (atomic units). The parabolic coordinates are xi = r+z and et = r−z; mq is the magnetic quantum number. With ε = √(−2En), each separated equation is an eigenvalue problem in t = ε·xi or ε·et, perturbed by ±λt², where λ = Fs/(4ε³). Its eigenvalue is b±kap1·λ+kap2·λ²+…, where b = k+(|mq|+1)/2 and k is the parabolic quantum number n₁ or n₂. The squared matrix elements of t between states j−1 and j, j(j+|mq|), are csqA, csqB, csqC, csqD for j = k−1, k, k+1, k+2; v stands for b±1. Further, n = n₁+n₂+|mq|+1, q = n₁−n₂, Gq = 17n²+51q²−9mq²+19, and ε = (Zs/n)(1+s1·f+s2·f²+…) with f = n³Fs/Zs³. The linear shift is E1coef·Fs; the quadratic shift is −n⁴Fs²(17n²−3q²−9mq²+19)/(16Zs⁴).
-/

open Real

namespace QuadraticStarkShiftOfAHydrogen

/-- The squared xi-derivatives of the distance from the axis, √(xi·et), and of the height z = (xi − et)/2 add up to (xi + et)/(4xi), the coefficient of d(xi)² in the line element. -/
theorem parabolic_metric_coefficient_xi (xi et : ℝ) (hxi : 0 < xi) (het : 0 < et) :
    (deriv (fun xi ↦ √(xi * et)) xi) ^ 2 + (deriv (fun xi ↦ (xi - et) / 2) xi) ^ 2 = (xi + et) / (4 * xi) := by
  have hder1 : HasDerivAt (fun xi ↦ √(xi * et)) _ xi :=
    ((hasDerivAt_id' _).mul_const et).sqrt (by positivity)
  have hder2 : HasDerivAt (fun xi ↦ (xi - et) / 2) _ xi :=
    ((hasDerivAt_id' _).sub_const et).div_const 2
  rw [hder1.deriv, hder2.deriv]
  field_simp
  rw [Real.sq_sqrt (by positivity)]
  ring

/-- Multiplied by −(xi + et)/2, the centrifugal, Coulomb, field and energy terms of the Schrödinger equation become a sum of terms in xi alone, terms in et alone and the constant Zs. -/
theorem centrifugal_potential_and_energy_terms_separate (xi et Zs Fs En mq : ℝ) (hxi : 0 < xi) (het : 0 < et) (hZs : 0 < Zs) (hFs : 0 < Fs) :
    (-(xi + et)) / 2 * (mq ^ 2 / (2 * xi * et) - Zs / ((xi + et) / 2) + Fs * (xi - et) / 2 - En) = (-mq ^ 2) / 4 * (1 / xi + 1 / et) + En * (xi + et) / 2 - Fs * (xi ^ 2 - et ^ 2) / 4 + Zs := by
  field_simp
  ring

/-- The diagonal matrix element of t², 4b² + csqB + csqC, equals the first-order coefficient kap1 = 6b² + (1 − mq²)/2. -/
theorem first_order_eigenvalue_coefficient (b mq csqB csqC kap1 : ℝ) (hb : 0 < b) (ecsqB : csqB = (b - 1 / 2) ^ 2 - mq ^ 2 / 4)
    (ecsqC : csqC = (b + 1 / 2) ^ 2 - mq ^ 2 / 4)
    (ekap1 : kap1 = 6 * b ^ 2 + (1 - mq ^ 2) / 2) :
    4 * b ^ 2 + csqB + csqC = kap1 := by
  subst ekap1 ecsqC ecsqB
  ring

/-- The terms of the second-order perturbation sum that come from the states k − 1 and k + 1 add up to −64b³ − 16b + 8mq²·b. -/
theorem second_order_contribution_of_adjacent_states (b mq csqB csqC : ℝ) (hb : 0 < b) (ecsqB : csqB = (b - 1 / 2) ^ 2 - mq ^ 2 / 4)
    (ecsqC : csqC = (b + 1 / 2) ^ 2 - mq ^ 2 / 4) :
    16 * ((b - 1 / 2) ^ 2 * csqB - (b + 1 / 2) ^ 2 * csqC) = (-64) * b ^ 3 - 16 * b + 8 * mq ^ 2 * b := by
  subst ecsqC ecsqB
  ring

/-- The product of two consecutive squared matrix elements of t, (v − 1/2)² − mq²/4 and (v + 1/2)² − mq²/4, equals v⁴ − (1 + mq²)v²/2 + (1 − mq²)²/16. -/
theorem product_of_consecutive_squared_matrix_elements (v mq : ℝ) (hv : 0 < v) :
    ((v - 1 / 2) ^ 2 - mq ^ 2 / 4) * ((v + 1 / 2) ^ 2 - mq ^ 2 / 4) = v ^ 4 - (1 + mq ^ 2) / 2 * v ^ 2 + (1 - mq ^ 2) ^ 2 / 16 := by
  ring

/-- The terms of the second-order perturbation sum that come from the states k − 2 and k + 2, together (csqA·csqB − csqC·csqD)/2, equal −4b³ − 3b + mq²·b. -/
theorem second_order_contribution_of_states_two_apart (b mq csqA csqB csqC csqD : ℝ) (hb : 0 < b) (ecsqA : csqA = (b - 3 / 2) ^ 2 - mq ^ 2 / 4)
    (ecsqB : csqB = (b - 1 / 2) ^ 2 - mq ^ 2 / 4)
    (ecsqC : csqC = (b + 1 / 2) ^ 2 - mq ^ 2 / 4)
    (ecsqD : csqD = (b + 3 / 2) ^ 2 - mq ^ 2 / 4) :
    (csqA * csqB - csqC * csqD) / 2 = (-4) * b ^ 3 - 3 * b + mq ^ 2 * b := by
  subst ecsqD ecsqC ecsqB ecsqA
  ring

/-- The contributions of the states k ± 1 and k ± 2 add up to the second-order coefficient kap2 = −b(68b² + 19 − 9mq²). -/
theorem second_order_eigenvalue_coefficient (b mq csqA csqB csqC csqD kap2 : ℝ) (hb : 0 < b)
    (ecsqA : csqA = (b - 3 / 2) ^ 2 - mq ^ 2 / 4)
    (ecsqB : csqB = (b - 1 / 2) ^ 2 - mq ^ 2 / 4)
    (ecsqC : csqC = (b + 1 / 2) ^ 2 - mq ^ 2 / 4)
    (ecsqD : csqD = (b + 3 / 2) ^ 2 - mq ^ 2 / 4)
    (ekap2 : kap2 = (-b) * (68 * b ^ 2 + 19 - 9 * mq ^ 2)) :
    16 * ((b - 1 / 2) ^ 2 * csqB - (b + 1 / 2) ^ 2 * csqC) + (csqA * csqB - csqC * csqD) / 2 = kap2 := by
  subst ekap2 ecsqD ecsqC ecsqB ecsqA
  ring

/-- With s1 = −3q/2 and s2 = Gq/16 − 9q²/2, the combination s1² + 2·s2, which is the coefficient of f² in the energy divided by its zero-field value, equals (Gq − 54q²)/8. -/
theorem second_order_coefficient_of_relative_energy (n q mq Gq s1 s2 : ℝ) (hn : 0 < n) (eGq : Gq = 17 * n ^ 2 + 51 * q ^ 2 - 9 * mq ^ 2 + 19)
    (es1 : s1 = (-3) * q / 2) (es2 : s2 = Gq / 16 - 9 * q ^ 2 / 2) :
    s1 ^ 2 + 2 * s2 = (Gq - 54 * q ^ 2) / 8 := by
  subst es2 es1 eGq
  ring

/-- With ε taken to second order in f and the values of s1 and s2 inserted, the derivative of the energy −ε²/2 with respect to Fs at zero field is the linear Stark coefficient E1coef = 3nq/(2Zs). -/
theorem energy_slope_at_zero_field (Zs n q mq E1coef : ℝ) (hZs : 0 < Zs) (hn : 0 < n)
    (eE1coef : E1coef = 3 * n * q / (2 * Zs)) :
    deriv (fun Fs ↦ (-(Zs / n * (1 + (-3) * q / 2 * (n ^ 3 * Fs / Zs ^ 3) + ((17 * n ^ 2 + 51 * q ^ 2 - 9 * mq ^ 2 + 19) / 16 - 9 * q ^ 2 / 2) * (n ^ 3 * Fs / Zs ^ 3) ^ 2)) ^ 2) / 2) 0 = E1coef := by
  subst eE1coef
  have hder : HasDerivAt (fun Fs ↦ (-(Zs / n * (1 + (-3) * q / 2 * (n ^ 3 * Fs / Zs ^ 3) + ((17 * n ^ 2 + 51 * q ^ 2 - 9 * mq ^ 2 + 19) / 16 - 9 * q ^ 2 / 2) * (n ^ 3 * Fs / Zs ^ 3) ^ 2)) ^ 2) / 2) _ 0 :=
    ((((((((hasDerivAt_id' _).const_mul (n ^ 3)).div_const (Zs ^ 3)).const_mul ((-3) * q / 2)).const_add 1).fun_add (((((hasDerivAt_id' _).const_mul (n ^ 3)).div_const (Zs ^ 3)).fun_pow 2).const_mul ((17 * n ^ 2 + 51 * q ^ 2 - 9 * mq ^ 2 + 19) / 16 - 9 * q ^ 2 / 2))).const_mul (Zs / n)).fun_pow 2).fun_neg.div_const 2
  rw [hder.deriv]
  grind

/-- When 3q² + 9mq² is replaced by its upper bound 9(n − 1)², the bracket 17n² − 3q² − 9mq² + 19 of the quadratic shift becomes 8n² + 18n + 10. -/
theorem quadratic_shift_bracket_at_bound (n : ℝ) (hn : 0 < n) :
    17 * n ^ 2 - 9 * (n - 1) ^ 2 + 19 = 8 * n ^ 2 + 18 * n + 10 := by
  ring

/-- For the ground state, n = 1 and q = mq = 0, the coefficient of Fs² in the formula for the quadratic shift evaluates to −9/(4Zs⁴). -/
theorem ground_state_quadratic_shift_coefficient (Zs : ℝ) (hZs : 0 < Zs) :
    (-1 ^ 4) / (16 * Zs ^ 4) * (17 * 1 ^ 2 - 3 * 0 ^ 2 - 9 * 0 ^ 2 + 19) = (-9) / (4 * Zs ^ 4) := by
  ring

end QuadraticStarkShiftOfAHydrogen
